import Mathlib

/-!
# Control-gate voltage shift of a floating-gate cell with direct channel coupling

A floating-gate cell is modelled with constant capacitances and the channel as one node of uniform surface potential ps. Voltages refer to the grounded body, and flat-band offsets are zero. The capacitance cp joins control gate and floating gate, ct floating gate and channel, co floating gate and all other terminals, and cx control gate and channel directly. Their combinations are cs = cp + ct + co and the coupling ratio rho = cx·cs/(cp·ct).

The net floating-gate charge is q, and dq is a charge added to it. The semiconductor charge is −qs, and vo is the capacitance-weighted mean voltage of the other terminals. The control-gate voltage is vc, or v where it is the variable of a derivative. The change of vc caused by dq at fixed ps, qs and vo is shiftsym. The capacitances, q, dq, ps, qs, vo and v are taken as positive.
-/

open Real

namespace ControlGateVoltageShiftOfA

/-- The closed expression for the control-gate voltage at a given surface potential satisfies the charge balance of the channel, with the floating-gate potential taken from the charge balance of the floating gate. -/
theorem control_gate_voltage_satisfies_channel_charge_balance (cp ct co cx q ps vo qs cs vc : ℝ) (hcp : 0 < cp) (hct : 0 < ct) (hco : 0 < co)
    (hcx : 0 < cx) (hq : 0 < q) (hps : 0 < ps) (hvo : 0 < vo) (hqs : 0 < qs)
    (ecs : cs = cp + ct + co)
    (evc : vc = (qs + (ct + cx) * ps - ct * (q + ct * ps + co * vo) / cs) / (ct * cp / cs + cx)) :
    ct * ((q + cp * vc + ct * ps + co * vo) / (cp + ct + co) - ps) + cx * (vc - ps) = qs := by
  subst evc ecs
  field_simp
  ring

/-- At fixed surface potential and semiconductor charge, adding the charge dq to the floating gate changes the control-gate voltage by −dq/(cp·(1 + rho)). -/
theorem voltage_shift_with_direct_coupling (cp ct co cx q dq ps vo qs cs rho vc shiftsym : ℝ) (hcp : 0 < cp) (hct : 0 < ct)
    (hco : 0 < co) (hcx : 0 < cx) (hq : 0 < q) (hdq : 0 < dq) (hps : 0 < ps) (hvo : 0 < vo)
    (hqs : 0 < qs) (ecs : cs = cp + ct + co) (erho : rho = cx * cs / (cp * ct))
    (evc : vc = (qs + (ct + cx) * ps - ct * (q + ct * ps + co * vo) / cs) / (ct * cp / cs + cx))
    (eshiftsym : shiftsym = (qs + (ct + cx) * ps - ct * (q + dq + ct * ps + co * vo) / (cp + ct + co)) / (ct * cp / (cp + ct + co) + cx) - vc) :
    shiftsym = (-dq) / (cp * (1 + rho)) := by
  subst eshiftsym evc erho ecs
  field_simp
  ring

/-- With the direct capacitance between control gate and channel set to zero, the added charge dq changes the control-gate voltage by −dq/cp at fixed surface potential and semiconductor charge. -/
theorem voltage_shift_without_direct_coupling (cp ct co q dq ps vo qs : ℝ) (hcp : 0 < cp) (hct : 0 < ct) (hco : 0 < co) (hq : 0 < q)
    (hdq : 0 < dq) (hps : 0 < ps) (hvo : 0 < vo) (hqs : 0 < qs)
    (hne : ct * cp / (cp + ct + co) + 0 ≠ 0) :
    (qs + (ct + 0) * ps - ct * (q + dq + ct * ps + co * vo) / (cp + ct + co)) / (ct * cp / (cp + ct + co) + 0) - (qs + (ct + 0) * ps - ct * (q + ct * ps + co * vo) / (cp + ct + co)) / (ct * cp / (cp + ct + co) + 0) = (-dq) / cp := by
  field_simp
  ring

/-- The term of the control-gate voltage shift that is linear in the direct capacitance cx, namely cx times the derivative of the shift with respect to this capacitance at zero, equals rho·dq/cp. -/
theorem first_order_shift_correction_from_direct_coupling (cp ct co cx q dq ps vo qs cs rho : ℝ) (hcp : 0 < cp) (hct : 0 < ct) (hco : 0 < co)
    (hcx : 0 < cx) (hq : 0 < q) (hdq : 0 < dq) (hps : 0 < ps) (hvo : 0 < vo) (hqs : 0 < qs)
    (hne : ct * cp / (cp + ct + co) + 0 ≠ 0) (ecs : cs = cp + ct + co)
    (erho : rho = cx * cs / (cp * ct)) :
    cx * deriv (fun cx ↦ (qs + (ct + cx) * ps - ct * (q + dq + ct * ps + co * vo) / (cp + ct + co)) / (ct * cp / (cp + ct + co) + cx) - (qs + (ct + cx) * ps - ct * (q + ct * ps + co * vo) / (cp + ct + co)) / (ct * cp / (cp + ct + co) + cx)) 0 = rho * dq / cp := by
  subst erho ecs
  have hder : HasDerivAt (fun cx ↦ (qs + (ct + cx) * ps - ct * (q + dq + ct * ps + co * vo) / (cp + ct + co)) / (ct * cp / (cp + ct + co) + cx) - (qs + (ct + cx) * ps - ct * (q + ct * ps + co * vo) / (cp + ct + co)) / (ct * cp / (cp + ct + co) + cx)) _ 0 :=
    ((((((hasDerivAt_id' _).const_add ct).mul_const ps).const_add qs).sub_const (ct * (q + dq + ct * ps + co * vo) / (cp + ct + co))).fun_div ((hasDerivAt_id' _).const_add (ct * cp / (cp + ct + co))) (by positivity)).fun_sub ((((((hasDerivAt_id' _).const_add ct).mul_const ps).const_add qs).sub_const (ct * (q + ct * ps + co * vo) / (cp + ct + co))).fun_div ((hasDerivAt_id' _).const_add (ct * cp / (cp + ct + co))) (by positivity))
  rw [hder.deriv]
  field_simp
  ring

/-- The coupling ratio rho equals cx times the sum of 1/cp, 1/ct and co/(cp·ct). -/
theorem coupling_ratio_expanded_in_capacitances (cp ct co cx cs rho : ℝ) (hcp : 0 < cp) (hct : 0 < ct) (hco : 0 < co) (hcx : 0 < cx)
    (ecs : cs = cp + ct + co) (erho : rho = cx * cs / (cp * ct)) :
    rho = cx * (1 / cp + 1 / ct + co / (cp * ct)) := by
  subst erho ecs
  field_simp
  ring

/-- The direct capacitance cx equals rho times the control gate's coupling to the channel through the floating gate. This coupling is ct times the derivative of the floating-gate potential with respect to the control-gate voltage, at fixed floating-gate charge and surface potential. -/
theorem coupling_ratio_relates_direct_and_floating_gate_paths (cp ct co cx q ps vo v cs rho : ℝ) (hcp : 0 < cp) (hct : 0 < ct) (hco : 0 < co)
    (hcx : 0 < cx) (hq : 0 < q) (hps : 0 < ps) (hvo : 0 < vo) (hv : 0 < v)
    (ecs : cs = cp + ct + co) (erho : rho = cx * cs / (cp * ct)) :
    ct * deriv (fun v ↦ (q + cp * v + ct * ps + co * vo) / (cp + ct + co)) v * rho = cx := by
  subst erho ecs
  have hder : HasDerivAt (fun v ↦ (q + cp * v + ct * ps + co * vo) / (cp + ct + co)) _ v :=
    (((((hasDerivAt_id' _).const_mul cp).const_add q).add_const (ct * ps)).add_const (co * vo)).div_const (cp + ct + co)
  rw [hder.deriv]
  field_simp

end ControlGateVoltageShiftOfA
